import Mathlib

/-!
# Shell volume and pair counting for the radial distribution function

The radial distribution function of identical atoms in a cubic periodic box is estimated by counting atom pairs in bins of their separation. Each bin is a spherical shell that lies inside the box. Here r is the midpoint radius of the bin and d is its full width, so the shell extends from radius r − d/2 to r + d/2. Its volume normalises the pair count.

The symbol n is the number of atoms, at least 4 in the physical setting and treated here as a positive real number. The variance of the count in a bin is a sum of covariances between pairs. Relative to a given pair, the n(n − 1)/2 unordered pairs fall into three classes: the pair itself, the 2(n − 2) pairs sharing one atom with it, and the (n − 2)(n − 3)/2 pairs sharing none.
-/

open Real

namespace ShellVolumeAndPairCountingFor

/-- The difference between the volumes of balls of radii r + d/2 and r − d/2, which is the volume of the bin's shell, equals 4πd(r² + d²/12). -/
theorem shell_volume_from_midpoint_and_width (r d : ℝ) (hr : 0 < r) (hd : 0 < d) :
    4 * π / 3 * ((r + d / 2) ^ 3 - (r - d / 2) ^ 3) = 4 * π * d * (r ^ 2 + d ^ 2 / 12) := by
  ring

/-- The counts 1 for a given pair, 2(n − 2) for the pairs sharing one atom with it, and (n − 2)(n − 3)/2 for the pairs sharing none add up to the total number of pairs, n(n − 1)/2. -/
theorem pair_class_counts_sum_to_total_pairs (n : ℝ) (hn : 0 < n) :
    1 + 2 * (n - 2) + (n - 2) * (n - 3) / 2 = n * (n - 1) / 2 := by
  ring

end ShellVolumeAndPairCountingFor
